import Mathlib

/-!
# Threading dislocation density across SiNx masks and GaN spacers with pair reactions

GaN on sapphire is grown in cycles: a porous SiNx mask, coalescence, then a spacer of thickness h. Densities count threading dislocations (threads) per unit area. Each mask transmits a fixed fraction tt of the arriving threads, and each coalescence creates gg new threads per unit area. In the spacer, dilute, randomly placed inclined threads annihilate or fuse in pairs, modelled by dρ/dz = −KK·ρ². Here ρ is the density, z the height above the spacer's base and KK the reaction coefficient, a length. The area kk = KK·h describes a whole spacer. In the spacer theorems, x, xa and xb are densities entering a spacer, and an entering density x leaves as x/(1 + kk·x). In the mask theorem, x is the density arriving at the mask, and tt·x + gg is the density just after coalescence.
-/

open Real

namespace ThreadingDislocationDensityAcrossSinxMasks

/-- For a positive entering density x, the profile ρ(z) = x/(1 + KK·z·x) satisfies dρ/dz = −KK·ρ² at every height z > 0. -/
theorem spacer_profile_satisfies_pair_reaction_rate_law (x KK z : ℝ) (hx : 0 < x) (hKK : 0 < KK) (hz : 0 < z) :
    deriv (fun z ↦ x / (1 + KK * z * x)) z = (-KK) * (x / (1 + KK * z * x)) ^ 2 := by
  have hder : HasDerivAt (fun z ↦ x / (1 + KK * z * x)) _ z :=
    (hasDerivAt_const _ x).fun_div ((((hasDerivAt_id' _).const_mul KK).mul_const x).const_add 1) (by positivity)
  rw [hder.deriv]
  field_simp
  ring

/-- The density x entering a spacer exceeds the density x/(1 + kk·x) leaving it by kk·x²/(1 + kk·x). -/
theorem density_lost_in_spacer (x kk : ℝ) (hx : 0 < x) (hkk : 0 < kk) :
    x - x / (1 + kk * x) = kk * x ^ 2 / (1 + kk * x) := by
  field_simp
  ring

/-- For two densities xa and xb entering a spacer, the outgoing densities differ by xa − xb divided by (1 + kk·xa)(1 + kk·xb). -/
theorem difference_of_densities_leaving_spacer (kk xa xb : ℝ) (hkk : 0 < kk) (hxa : 0 < xa) (hxb : 0 < xb) :
    xa / (1 + kk * xa) - xb / (1 + kk * xb) = (xa - xb) / ((1 + kk * xa) * (1 + kk * xb)) := by
  field_simp
  ring

/-- For tt ≠ 1, a mask and its coalescence change the arriving density x by (1 − tt)(F − x), where F = gg/(1 − tt) is the break-even density. -/
theorem density_change_across_mask_and_coalescence (tt x gg : ℝ) (htt : 0 < tt) (hx : 0 < x) (hgg : 0 < gg) (hne : 1 - tt ≠ 0) :
    tt * x + gg - x = (1 - tt) * (gg / (1 - tt) - x) := by
  field_simp
  ring

end ThreadingDislocationDensityAcrossSinxMasks
